import Mathlib

/-!
# First cumulants of analogue and fractional deposition scores in DSMC

In a direct simulation Monte Carlo (DSMC) calculation, the number K of particle impacts on a wall element in one time window is Poisson distributed with mean n. Each impact sticks independently with probability r. Analogue scoring counts the stuck particles, X; fractional scoring gives every impact the weight r and records Y = rK. These premises give the joint cumulant generating function

ψ(u, v) = ln⟨exp(uX + vY)⟩ = n[exp(rv)(1 − r + r·exp(u)) − 1],

where u is conjugate to X and v to Y. The theorems take this expression as given and assume n > 0 and r > 0. The symbol k10 is ∂ψ/∂u at u = v = 0, the first cumulant (mean) of X. The symbol k01 is ∂ψ/∂v at u = v = 0, the first cumulant (mean) of Y.
-/

open Real

namespace FirstCumulantsOfAnalogueAndFractional

/-- The first cumulant k10 of the analogue count, the derivative of ψ(u, 0) with respect to u at u = 0, equals n·r, the mean number of impacts times the sticking probability. -/
theorem analogue_first_cumulant_eq_mean_impacts_mul_sticking (n r k10 : ℝ) (hn : 0 < n) (hr : 0 < r)
    (ek10 : k10 = deriv (fun u ↦ n * (exp (r * 0) * (1 - r + r * exp u) - 1)) 0) :
    k10 = n * r := by
  subst ek10
  have hder : HasDerivAt (fun u ↦ n * (exp (r * 0) * (1 - r + r * exp u) - 1)) _ 0 :=
    (((((hasDerivAt_id' _).exp.const_mul r).const_add (1 - r)).const_mul (exp (r * 0))).sub_const 1).const_mul n
  rw [hder.deriv]
  norm_num

/-- The first cumulant k01 of the fractional score, the derivative of ψ(0, v) with respect to v at v = 0, equals n·r, the mean number of impacts times the sticking probability. -/
theorem fractional_first_cumulant_eq_mean_impacts_mul_sticking (n r k01 : ℝ) (hn : 0 < n) (hr : 0 < r)
    (ek01 : k01 = deriv (fun v ↦ n * (exp (r * v) * (1 - r + r * exp 0) - 1)) 0) :
    k01 = n * r := by
  subst ek01
  have hder : HasDerivAt (fun v ↦ n * (exp (r * v) * (1 - r + r * exp 0) - 1)) _ 0 :=
    ((((hasDerivAt_id' _).const_mul r).exp.mul_const (1 - r + r * exp 0)).sub_const 1).const_mul n
  rw [hder.deriv]
  norm_num

end FirstCumulantsOfAnalogueAndFractional
